import Mathlib

/-!
# Radial stress outside a heated spot in a (111) silicon membrane

An electron beam heats a central spot in a flat silicon membrane parallel to a (111) plane. The membrane is linearly elastic, isotropic in its plane and in plane stress, and the heating is axisymmetric. In the cold region, Hooke's law gives the radial stress Ys/(1 − ns²)·(u′ + ns·u/x), where x is the distance from the centre, u the outward displacement, u′ = du/dx, Ys Young's modulus and ns Poisson's ratio. There u = Am/x + Bm·x, with value uo at x. The coefficient Am is proportional to the deposited heat; Bm is a uniform strain, zero in an infinite plate.

Along the cube axes, n1, n2, n3 are the components of the unit vector n in the (111) plane at angle ph from (1, −1, 0) towards (1, 1, −2). Their derivatives with respect to ph, m1, m2, m3, form the perpendicular in-plane unit vector m.
-/

open Real

namespace RadialStressOutsideAHeatedSpot

/-- For every direction n in the (111) plane and its in-plane perpendicular m, the sum n1³·m1 + n2³·m2 + n3³·m3 is zero, stated as 1 plus the sum equals 1. In a cubic crystal, the shear between n and m under tension along n is proportional to this sum. -/
theorem shear_coupling_sum_vanishes_in_111_plane (ph m1 m2 m3 n1 n2 n3 : ℝ) (em1 : m1 = deriv (fun ph ↦ cos ph / √2 + sin ph / √6) ph)
    (em2 : m2 = deriv (fun ph ↦ (-cos ph) / √2 + sin ph / √6) ph)
    (em3 : m3 = deriv (fun ph ↦ (-2) * sin ph / √6) ph)
    (en1 : n1 = cos ph / √2 + sin ph / √6) (en2 : n2 = (-cos ph) / √2 + sin ph / √6)
    (en3 : n3 = (-2) * sin ph / √6) :
    1 + n1 ^ 3 * m1 + n2 ^ 3 * m2 + n3 ^ 3 * m3 = 1 := by
  subst en3 en2 en1 em3 em2 em1
  have hder1 : HasDerivAt (fun ph ↦ cos ph / √2 + sin ph / √6) _ ph :=
    ((hasDerivAt_id' _).cos.div_const (√2)).fun_add ((hasDerivAt_id' _).sin.div_const (√6))
  have hder2 : HasDerivAt (fun ph ↦ (-cos ph) / √2 + sin ph / √6) _ ph :=
    ((hasDerivAt_id' _).cos.fun_neg.div_const (√2)).fun_add ((hasDerivAt_id' _).sin.div_const (√6))
  have hder3 : HasDerivAt (fun ph ↦ (-2) * sin ph / √6) _ ph :=
    ((hasDerivAt_id' _).sin.const_mul (-2)).div_const (√6)
  rw [hder1.deriv, hder2.deriv, hder3.deriv]
  grind

/-- For the displacement u = Am/x, the radial stress in the cold region equals −Ys·Am/((1 + ns)·x²). Here x, Ys, Am and ns are positive and ns² ≠ 1. -/
theorem radial_stress_in_cold_region_of_infinite_plate (x Ys Am ns : ℝ) (hx : 0 < x) (hYs : 0 < Ys) (hAm : 0 < Am) (hns : 0 < ns)
    (hne : 1 - ns ^ 2 ≠ 0) :
    Ys / (1 - ns ^ 2) * (deriv (fun x ↦ Am / x) x + ns * Am / x ^ 2) = (-Ys) * Am / ((1 + ns) * x ^ 2) := by
  have hder : HasDerivAt (fun x ↦ Am / x) _ x :=
    (hasDerivAt_const _ Am).fun_div (hasDerivAt_id' _) (by positivity)
  rw [hder.deriv]
  field_simp
  ring

/-- For the displacement u = Am/x + Bm·x, the radial stress in the cold region equals Ys/(1 − ns²)·((1 + ns)·Bm − (1 − ns)·Am/x²). Here x, Ys, Am, Bm and ns are positive and ns² ≠ 1. -/
theorem radial_stress_in_cold_region_with_uniform_dilatation (x Ys Am Bm ns uo : ℝ) (hx : 0 < x) (hYs : 0 < Ys) (hAm : 0 < Am) (hBm : 0 < Bm)
    (hns : 0 < ns) (hne : 1 - ns ^ 2 ≠ 0) (euo : uo = Am / x + Bm * x) :
    Ys / (1 - ns ^ 2) * (deriv (fun x ↦ Am / x + Bm * x) x + ns * uo / x) = Ys / (1 - ns ^ 2) * ((1 + ns) * Bm - (1 - ns) * Am / x ^ 2) := by
  subst euo
  have hder : HasDerivAt (fun x ↦ Am / x + Bm * x) _ x :=
    ((hasDerivAt_const _ Am).fun_div (hasDerivAt_id' _) (by positivity)).fun_add ((hasDerivAt_id' _).const_mul Bm)
  rw [hder.deriv]
  field_simp
  ring

end RadialStressOutsideAHeatedSpot
